import Mathlib

/-!
# Image charges and the Coulomb interaction at the midplane of a dielectric film

Two electrons sit at the midplane z = 0 of a film of thickness w, between two half-spaces of another dielectric. Both media are linear, isotropic and local, the fields are static, and no free carriers screen. The absolute permittivities are s for the film and o for the outer medium; q is the in-plane wavenumber and z the height. An interface taken alone gives an image of strength gs = (s − o)/(s + o) relative to the electron.

Repeated reflection gives images of strength gsⁿ at z = ±nw, for n = 1, 2, 3, …. With x = gs·exp(−qw), taken as positive here, and in units of e²/(2sq), the interaction energy at the midplane is 1 + 2x for one image pair, 1 + 2(x + x² + x³) for three pairs, and (1 + x)/(1 − x) for the full series.
-/

open Real

namespace ImageChargesAndTheCoulombInteraction

/-- At zero film thickness, the energy in the uniform outer medium minus the energy from one image pair is (s − o)²/(s·o·(s + o)), in units of e²/(2q). -/
theorem zero_thickness_energy_difference_one_image_pair (s o gs : ℝ) (hs : 0 < s) (ho : 0 < o) (egs : gs = (s - o) / (s + o)) :
    1 / o - (1 + 2 * gs) / s = (s - o) ^ 2 / (s * o * (s + o)) := by
  subst egs
  field_simp
  ring

/-- The potential of the electron and its single image at z = w satisfies the interface condition at z = w/2: s times its derivative with respect to z equals −q·o times its value. -/
theorem electron_and_one_image_satisfy_interface_condition (s o q w : ℝ) (hs : 0 < s) (ho : 0 < o) (hq : 0 < q) (hw : 0 < w) :
    s * deriv (fun z ↦ exp ((-q) * z) + (s - o) / (s + o) * exp ((-q) * (w - z))) (w / 2) = (-q) * o * (exp ((-q) * (w / 2)) + (s - o) / (s + o) * exp ((-q) * (w - w / 2))) := by
  have hder : HasDerivAt (fun z ↦ exp ((-q) * z) + (s - o) / (s + o) * exp ((-q) * (w - z))) _ (w / 2) :=
    ((hasDerivAt_id' _).const_mul (-q)).exp.fun_add ((((hasDerivAt_id' _).const_sub w).const_mul (-q)).exp.const_mul ((s - o) / (s + o)))
  rw [hder.deriv]
  field_simp
  ring

/-- The energy from one image pair falls short of the full-series energy by the fraction 2x²/(1 + x). -/
theorem relative_deficit_one_image_pair (x : ℝ) (hx : 0 < x) :
    1 - (1 + 2 * x) * (1 - x) / (1 + x) = 2 * x ^ 2 / (1 + x) := by
  field_simp
  ring

/-- The derivative of the one-pair deficit 2x²/(1 + x) with respect to x is 2x(2 + x)/(1 + x)². -/
theorem deriv_relative_deficit_one_image_pair (x : ℝ) (hx : 0 < x) :
    deriv (fun x ↦ 2 * x ^ 2 / (1 + x)) x = 2 * x * (2 + x) / (1 + x) ^ 2 := by
  have hder : HasDerivAt (fun x ↦ 2 * x ^ 2 / (1 + x)) _ x :=
    (((hasDerivAt_id' _).fun_pow 2).const_mul 2).fun_div ((hasDerivAt_id' _).const_add 1) (by positivity)
  rw [hder.deriv]
  ring

/-- The energy from three image pairs falls short of the full-series energy by the fraction 2x⁴/(1 + x). -/
theorem relative_deficit_three_image_pairs (x : ℝ) (hx : 0 < x) :
    1 - (1 + 2 * (x + x ^ 2 + x ^ 3)) * (1 - x) / (1 + x) = 2 * x ^ 4 / (1 + x) := by
  field_simp
  ring

end ImageChargesAndTheCoulombInteraction
